import Mathlib

/-!
# Flory–Huggins polymer blends: mixing energy, spinodal and critical point

A blend of two homopolymers A and B fills a lattice of equal sites, and volumes add on mixing. p is the volume fraction of A. Each segment has z nonbonded neighbours, drawn at random with the mean composition, and eAA, eBB and eAB are the energies of an AA, BB and AB contact. The free energy of mixing per site, in units of k_BT, consists of the entropy terms of the chains and the interaction term χp(1 − p), with χ independent of composition and chain lengths. The spinodal is the value of χ at which the second derivative of this free energy with respect to p vanishes; its minimum over p is the critical χ. An A chain occupies N_A sites and a B chain N_B sites; a = 1/√N_A and b = 1/√N_B. In the case of equal lengths, nA is the number of sites per chain for both polymers.
-/

open Real

namespace FloryHugginsPolymerBlendsMixingEnergy

/-- The contact energy per site of the randomly mixed blend, minus that of the pure melts, equals z·p(1 − p) times the excess of eAB over the mean of eAA and eBB. -/
theorem contact_energy_of_mixing (p z eAA eBB eAB : ℝ) (hp : 0 < p) (hz : 0 < z) (heAA : 0 < eAA) (heBB : 0 < eBB)
    (heAB : 0 < eAB) :
    z / 2 * (p ^ 2 * eAA + 2 * p * (1 - p) * eAB + (1 - p) ^ 2 * eBB) - z / 2 * (p * eAA + (1 - p) * eBB) = z * p * (1 - p) * (eAB - (eAA + eBB) / 2) := by
  ring

/-- Twice the spinodal value of χ at composition p, a²/p + b²/(1 − p), equals (a + b)² plus the square of a(1 − p) − bp divided by p(1 − p). -/
theorem twice_spinodal_eq_critical_part_add_square (p a b : ℝ) (hp : 0 < p) (ha : 0 < a) (hb : 0 < b) (hne : 1 - p ≠ 0)
    (hne1 : p * (1 - p) ≠ 0) :
    a ^ 2 / p + b ^ 2 / (1 - p) = (a + b) ^ 2 + (a * (1 - p) - b * p) ^ 2 / (p * (1 - p)) := by
  field_simp
  ring

/-- For chains of equal length, the critical value (1/√N_A + 1/√N_B)²/2 of χ times the chain length is 2. -/
theorem critical_chi_mul_length_eq_two (nA : ℝ) (hnA : 0 < nA) :
    (1 / √nA + 1 / √nA) ^ 2 / 2 * nA = 2 := by
  field_simp
  rw [Real.sq_sqrt (by positivity)]
  ring

end FloryHugginsPolymerBlendsMixingEnergy
